import Mathlib

/-!
# Second virial terms in the Gibbs energy of a gas mixture

A gas mixture at fixed temperature T and pressure P has molar volume RT/P + B(x), where B(x) = ΣBᵢₖxᵢxₖ has symmetric second virial coefficients Bᵢₖ (B11, B12, …, B33). Non-ideality adds P·B(x) per mole to the Gibbs energy.

For three species, n1, n2, n3 are the amounts, nt is their sum, and Qn = ΣBᵢₖnᵢnₖ. The mole fractions are x1, x2, x3 in a trial state and z1, z2, z3 in a reference state, such as equilibrium. The differences xᵢ−zᵢ are d1, d2, d3; Bx is B(x) and Bz is B(z).

The last theorem assumes the van der Waals form Bᵢₖ = (βᵢ+βₖ)/2 − √(αᵢαₖ)/(RT). For species i, k, l, m, the covolumes β are bi, bk, bl, bm; the square roots of the attraction parameters α are qi, qk, ql, qm; th is RT.
-/

open Real

namespace SecondVirialTermsInTheGibbs

/-- For three species with positive amounts, the derivative of nt·B(x) = Qn/nt with respect to n1, at fixed n2 and n3, is 2(B11·n1 + B12·n2 + B13·n3)/nt − Qn/nt². This is the virial part of the chemical potential of species 1, divided by P. -/
theorem virial_term_derivative_with_respect_to_amount (n1 n2 n3 B11 B22 B33 B12 B13 B23 Qn nt : ℝ) (hn1 : 0 < n1) (hn2 : 0 < n2) (hn3 : 0 < n3)
    (eQn : Qn = B11 * n1 ^ 2 + B22 * n2 ^ 2 + B33 * n3 ^ 2 + 2 * B12 * n1 * n2 + 2 * B13 * n1 * n3 + 2 * B23 * n2 * n3)
    (ent : nt = n1 + n2 + n3) :
    deriv (fun n1 ↦ (B11 * n1 ^ 2 + B22 * n2 ^ 2 + B33 * n3 ^ 2 + 2 * B12 * n1 * n2 + 2 * B13 * n1 * n3 + 2 * B23 * n2 * n3) / (n1 + n2 + n3)) n1 = 2 * (B11 * n1 + B12 * n2 + B13 * n3) / nt - Qn / nt ^ 2 := by
  subst ent eQn
  have hder : HasDerivAt (fun n1 ↦ (B11 * n1 ^ 2 + B22 * n2 ^ 2 + B33 * n3 ^ 2 + 2 * B12 * n1 * n2 + 2 * B13 * n1 * n3 + 2 * B23 * n2 * n3) / (n1 + n2 + n3)) _ n1 :=
    ((((((((hasDerivAt_id' _).fun_pow 2).const_mul B11).add_const (B22 * n2 ^ 2)).add_const (B33 * n3 ^ 2)).fun_add (((hasDerivAt_id' _).const_mul (2 * B12)).mul_const n2)).fun_add (((hasDerivAt_id' _).const_mul (2 * B13)).mul_const n3)).add_const (2 * B23 * n2 * n3)).fun_div (((hasDerivAt_id' _).add_const n2).add_const n3) (by positivity)
  rw [hder.deriv]
  field_simp
  ring

/-- For three-species compositions x and z that each sum to one, the x-weighted sum of the terms 2ΣₖBᵢₖdₖ − Bx + Bz equals the quadratic form ΣBᵢₖdᵢdₖ. Each term is the virial part of the chemical potential of species i at x minus that at z, divided by P. -/
theorem weighted_virial_potential_differences_eq_quadratic_form (B11 B22 B33 B12 B13 B23 x1 x2 z1 z2 x3 Bx z3 Bz d1 d2 d3 : ℝ) (ex3 : x3 = 1 - x1 - x2)
    (eBx : Bx = B11 * x1 ^ 2 + B22 * x2 ^ 2 + B33 * x3 ^ 2 + 2 * B12 * x1 * x2 + 2 * B13 * x1 * x3 + 2 * B23 * x2 * x3)
    (ez3 : z3 = 1 - z1 - z2)
    (eBz : Bz = B11 * z1 ^ 2 + B22 * z2 ^ 2 + B33 * z3 ^ 2 + 2 * B12 * z1 * z2 + 2 * B13 * z1 * z3 + 2 * B23 * z2 * z3)
    (ed1 : d1 = x1 - z1) (ed2 : d2 = x2 - z2) (ed3 : d3 = x3 - z3) :
    x1 * (2 * (B11 * d1 + B12 * d2 + B13 * d3) - Bx + Bz) + x2 * (2 * (B12 * d1 + B22 * d2 + B23 * d3) - Bx + Bz) + x3 * (2 * (B13 * d1 + B23 * d2 + B33 * d3) - Bx + Bz) = B11 * d1 ^ 2 + B22 * d2 ^ 2 + B33 * d3 ^ 2 + 2 * B12 * d1 * d2 + 2 * B13 * d1 * d3 + 2 * B23 * d2 * d3 := by
  subst ed3 ed2 ed1 eBz ez3 eBx ex3
  ring

/-- For second virial coefficients of van der Waals form, the covolumes cancel in Bᵢₘ + Bₖₗ − Bᵢₗ − Bₖₘ, which equals (√αᵢ − √αₖ)(√αₗ − √αₘ)/(RT). -/
theorem van_der_waals_virial_combination_factorises (qi qk ql qm bi bk bl bm th : ℝ) (hqi : 0 < qi) (hqk : 0 < qk) (hql : 0 < ql)
    (hqm : 0 < qm) (hbi : 0 < bi) (hbk : 0 < bk) (hbl : 0 < bl) (hbm : 0 < bm) (hth : 0 < th) :
    (bi + bm) / 2 - qi * qm / th + ((bk + bl) / 2 - qk * ql / th) - ((bi + bl) / 2 - qi * ql / th) - ((bk + bm) / 2 - qk * qm / th) = (qi - qk) * (ql - qm) / th := by
  ring

end SecondVirialTermsInTheGibbs
